import Mathlib

/-!
# Fourier path integrals: steps of the partial-averaging bound and the harmonic oscillator

A particle of mass m moves on a line at inverse temperature β in a potential V ≥ 0 with |V″| ≤ κ. Partial averaging keeps K sine coefficients of each imaginary-time path, the k-th having variance σₖ² = 2βħ²/(mπ²k²), and averages V over the rest. Its error bound involves η = βκσ²/2, with σ² taken at k = K+1.

In the first theorem, et is η, t scales the action, and x is a positive parameter in ln(1 + xt), a sample function standing in for the logarithm of the averaged path weight. In the second, u = βκσ² = 2η.

The last two concern the oscillator V = mω²x²/2. There x denotes θ = βħω, t is the mode index k treated as a positive real, and g scales the potential. The partition function 1/(2 sinh(θ√g/2)) is taken as given.
-/

open Real

namespace FourierPathIntegralsStepsOfThe

/-- For the particular function ψ(t) = ln(1 + xt), with t, x and η = et positive, the derivative of (1/t + η)ψ(t) with respect to t equals [t(1 + ηt)ψ′(t) − ψ(t)]/t². -/
theorem deriv_weighted_log_for_sample_function (t x et : ℝ) (ht : 0 < t) (hx : 0 < x) (het : 0 < et) :
    deriv (fun t ↦ (1 / t + et) * log (1 + x * t)) t = (t * (1 + et * t) * deriv (fun t ↦ log (1 + x * t)) t - log (1 + x * t)) / t ^ 2 := by
  have hder1 : HasDerivAt (fun t ↦ (1 / t + et) * log (1 + x * t)) _ t :=
    (((hasDerivAt_const _ 1).fun_div (hasDerivAt_id' _) (by positivity)).add_const et).fun_mul ((((hasDerivAt_id' _).const_mul x).const_add 1).log (by positivity))
  have hder2 : HasDerivAt (fun t ↦ log (1 + x * t)) _ t :=
    (((hasDerivAt_id' _).const_mul x).const_add 1).log (by positivity)
  rw [hder1.deriv, hder2.deriv]
  field_simp
  ring

/-- For positive η = u/2 different from 1, the scaling factor g = 1/(1 − η) satisfies 1/g + η = 1. -/
theorem inverse_scaling_factor_add_eta_eq_one (u : ℝ) (hu : 0 < u) (hne : 1 / (1 - u / 2) ≠ 0) (hne1 : 1 - u / 2 ≠ 0) :
    1 / (1 / (1 - u / 2)) + u / 2 = 1 := by
  field_simp
  ring

/-- With q = θ²/(π²k²), where θ = x and k = t are positive, the oscillator's mode term 8q/[π²k²(1 + q)] equals 8/(π²k²) − 8/(π²k² + θ²). -/
theorem oscillator_mode_term_partial_fractions (t x : ℝ) (ht : 0 < t) (hx : 0 < x) :
    8 * (x ^ 2 / (π ^ 2 * t ^ 2)) / (π ^ 2 * t ^ 2 * (1 + x ^ 2 / (π ^ 2 * t ^ 2))) = 8 / (π ^ 2 * t ^ 2) - 8 / (π ^ 2 * t ^ 2 + x ^ 2) := by
  field_simp
  ring

/-- For θ = x > 0, minus the derivative of ln[1/(2 sinh(θ√g/2))] with respect to g at g = 1 equals θ/(4 tanh(θ/2)). This quantity is the oscillator's mean potential energy multiplied by β. -/
theorem oscillator_neg_deriv_log_partition_function (x : ℝ) (hx : 0 < x) :
    -deriv (fun g ↦ log (1 / (2 * sinh (x * √g / 2)))) 1 = x / (4 * tanh (x / 2)) := by
  have hder : HasDerivAt (fun g ↦ log (1 / (2 * sinh (x * √g / 2)))) _ 1 :=
    ((hasDerivAt_const _ 1).fun_div (((((hasDerivAt_id' _).sqrt (by positivity)).const_mul x).div_const 2).sinh.const_mul 2) (by positivity)).log (by positivity)
  rw [hder.deriv]
  simp only [Real.sinh_eq, Real.cosh_eq, Real.tanh_eq_sinh_div_cosh]
  field_simp
  ring

end FourierPathIntegralsStepsOfThe
